import Mathlib

/-!
# Emptying time of liquid-filled trenches under a shared vapour layer

Liquid evaporates from identical, initially full trenches of depth Hs and open-area fraction f through a stagnant gas layer of thickness ds. Quasi-steady, isothermal diffusion of dilute vapour, with uniform concentration over the mouth plane, gives the meniscus speed ks/(h + Ls) at meniscus depth h and time tt. Here Ls = f·ds and ks = DΔc/ρ, with diffusivity D, saturation minus ambient vapour mass concentration Δc, and liquid density ρ. The emptying time is t₀ = (Hs²/2 + Ls·Hs)/ks, and β = Ls/Hs.

In the thickness exponent, qq is f. In the mode describing lateral spreading within the layer, qq is the wavenumber and z the height above the mouths. Kelvin lowering multiplies the saturation concentration by exp(−Ks), and hence the emptying time by (1 − s)/(exp(−Ks) − s), where s is the ambient concentration divided by the unlowered saturation concentration.
-/

open Real

namespace EmptyingTimeOfLiquidFilledTrenches

/-- The emptying time equals the trench diffusion time Hs²/(2·ks) multiplied by 1 + 2β. -/
theorem emptying_time_factored_by_trench_time (Ls Hs ks : ℝ) (hLs : 0 < Ls) (hHs : 0 < Hs) (hks : 0 < ks) :
    (Hs ^ 2 / 2 + Ls * Hs) / ks = Hs ^ 2 / (2 * ks) * (1 + 2 * Ls / Hs) := by
  field_simp

/-- The emptying time equals the shared-layer time Ls·Hs/ks multiplied by 1 + 1/(2β). -/
theorem emptying_time_factored_by_layer_time (Ls Hs ks : ℝ) (hLs : 0 < Ls) (hHs : 0 < Hs) (hks : 0 < ks) :
    (Hs ^ 2 / 2 + Ls * Hs) / ks = Ls * Hs / ks * (1 + Hs / (2 * Ls)) := by
  field_simp
  ring

/-- The local exponent of ks·t₀ = Hs²/2 + qq·ds·Hs with respect to the layer thickness ds is 2β/(1 + 2β), where β = qq·ds/Hs and qq is the open-area fraction. -/
theorem emptying_time_layer_thickness_exponent (Hs ds qq : ℝ) (hHs : 0 < Hs) (hds : 0 < ds) (hqq : 0 < qq) :
    ds * deriv (fun ds ↦ log (Hs ^ 2 / 2 + qq * ds * Hs)) ds = 2 * qq * ds / Hs / (1 + 2 * qq * ds / Hs) := by
  have hder : HasDerivAt (fun ds ↦ log (Hs ^ 2 / 2 + qq * ds * Hs)) _ ds :=
    ((((hasDerivAt_id' _).const_mul qq).mul_const Hs).const_add (Hs ^ 2 / 2)).log (by positivity)
  rw [hder.deriv]
  field_simp

/-- At positive times, the meniscus depth h = √(Ls² + 2·ks·tt) − Ls has time derivative ks/√(Ls² + 2·ks·tt), which is ks/(h + Ls). -/
theorem meniscus_depth_satisfies_emptying_law (tt Ls ks : ℝ) (htt : 0 < tt) (hLs : 0 < Ls) (hks : 0 < ks) :
    deriv (fun tt ↦ √(Ls ^ 2 + 2 * ks * tt) - Ls) tt = ks / √(Ls ^ 2 + 2 * ks * tt) := by
  have hder : HasDerivAt (fun tt ↦ √(Ls ^ 2 + 2 * ks * tt) - Ls) _ tt :=
    ((((hasDerivAt_id' _).const_mul (2 * ks)).const_add (Ls ^ 2)).sqrt (by positivity)).sub_const Ls
  rw [hder.deriv]
  ring

/-- For the layer mode sinh(qq·(ds − z))/(qq·cosh(qq·ds)) of wavenumber qq, minus the derivative with respect to height z equals 1 at the mouth plane z = 0. -/
theorem spreading_mode_has_unit_gradient_at_mouth (ds qq : ℝ) (hds : 0 < ds) (hqq : 0 < qq) :
    -deriv (fun z ↦ sinh (qq * (ds - z)) / (qq * cosh (qq * ds))) 0 = 1 := by
  have hder : HasDerivAt (fun z ↦ sinh (qq * (ds - z)) / (qq * cosh (qq * ds))) _ 0 :=
    (((hasDerivAt_id' _).const_sub ds).const_mul qq).sinh.div_const (qq * cosh (qq * ds))
  rw [hder.deriv]
  field_simp
  ring

/-- At the ambient saturation s given by 1 − s = 2(1 − exp(−Ks)), the Kelvin factor (1 − s)/(exp(−Ks) − s) on the emptying time equals 2, provided its denominator is nonzero. -/
theorem kelvin_factor_is_two_at_crossover_saturation (Ks : ℝ) (hKs : 0 < Ks) (hne : exp (-Ks) - (1 - 2 * (1 - exp (-Ks))) ≠ 0) :
    (1 - (1 - 2 * (1 - exp (-Ks)))) / (exp (-Ks) - (1 - 2 * (1 - exp (-Ks)))) = 2 := by
  field_simp
  ring

end EmptyingTimeOfLiquidFilledTrenches
